import Mathlib

/-!
# Frequency factors in the optical conductivity of filled bands

Independent electrons in a crystal fill some bands completely and leave the others empty, at zero temperature. A uniform electric field of angular frequency w drives them, and the current is taken to first order in the field. For one pair of a filled and an empty state at the same wave vector, w0 is the transition frequency, that is, the energy of the empty state minus that of the filled state, divided by ħ. Both frequencies are positive, and w differs from w0.

In the conductivity, an interband sum is subtracted from the diamagnetic term n/m (electron density over electron mass). The f-sum rule writes n/m as a sum over the same pairs. Apart from a prefactor common to both sums, a pair enters n/m with 1/w0 and the interband sum with w0/(w0² − w²).
-/

open Real

namespace FrequencyFactorsInTheOpticalConductivity

/-- The resonant term 1/(w − w0) of a pair minus its antiresonant term 1/(w + w0) equals 2·w0/(w² − w0²). -/
theorem resonant_sub_antiresonant_eq_single_fraction (w w0 : ℝ) (hw : 0 < w) (hw0 : 0 < w0) (hne : w - w0 ≠ 0) (hne1 : w ^ 2 - w0 ^ 2 ≠ 0) :
    1 / (w - w0) - 1 / (w + w0) = 2 * w0 / (w ^ 2 - w0 ^ 2) := by
  field_simp
  ring

/-- For one pair, the diamagnetic factor 1/w0 minus the interband factor w0/(w0² − w²) equals −w²/(w0·(w0² − w²)). -/
theorem diamagnetic_sub_interband_factor (w w0 : ℝ) (hw : 0 < w) (hw0 : 0 < w0) (hne : w0 ^ 2 - w ^ 2 ≠ 0)
    (hne1 : w0 * (w0 ^ 2 - w ^ 2) ≠ 0) :
    1 / w0 - w0 / (w0 ^ 2 - w ^ 2) = (-w ^ 2) / (w0 * (w0 ^ 2 - w ^ 2)) := by
  field_simp
  ring

end FrequencyFactorsInTheOpticalConductivity
